import Mathlib

/-!
# Chemisorption of a finite HfCl₄ charge on silica powder

A closed, fixed volume V holds one charge of HfCl₄ over initially bare hydroxylated silica powder of area A. The gas is well mixed and is lost only by irreversible chemisorption, at the rate k·c·(1 − cov) per unit area. Here c is the number of HfCl₄ molecules per unit gas volume, initially c₀, and k is constant. Released HCl neither occupies sites nor changes k.

The full surface binds q molecules per unit area, and cov is the bound amount divided by that of the full surface. The number of sites per molecule charged is r = q·A/(c₀·V), and a = k·c₀·t/q is the scaled time t. Ex stands for exp((1 − r)·a), gas for c/c₀, and u for a coverage as integration variable. y is the exponential of the dimensionless exposure (k/q)·∫c dt, taken from 0 to t.
-/

open Real

namespace ChemisorptionOfAFiniteHfclCharge

/-- The reciprocal of the scaled adsorption rate at coverage u splits into partial fractions, one for the free sites and one for the remaining gas. -/
theorem partial_fractions_of_inverse_coverage_rate (r u : ℝ) (hr : 0 < r) (hu : 0 < u) (hne : (1 - r * u) * (1 - u) ≠ 0) (hne1 : 1 - r ≠ 0)
    (hne2 : 1 - u ≠ 0) (hne3 : 1 - r * u ≠ 0) :
    1 / ((1 - r * u) * (1 - u)) = (1 / (1 - u) - r / (1 - r * u)) / (1 - r) := by
  field_simp
  ring

/-- The coverage (Ex − 1)/(Ex − r) satisfies the rate equation: its derivative with respect to the scaled time a is (1 − r·cov)·(1 − cov). -/
theorem coverage_satisfies_rate_equation (r a Ex cov : ℝ) (hr : 0 < r) (ha : 0 < a) (hne : Ex - r ≠ 0)
    (hne1 : exp ((1 - r) * a) - r ≠ 0) (eEx : Ex = exp ((1 - r) * a))
    (ecov : cov = (Ex - 1) / (Ex - r)) :
    deriv (fun a ↦ (exp ((1 - r) * a) - 1) / (exp ((1 - r) * a) - r)) a = (1 - r * cov) * (1 - cov) := by
  subst ecov eEx
  have hder : HasDerivAt (fun a ↦ (exp ((1 - r) * a) - 1) / (exp ((1 - r) * a) - r)) _ a :=
    (((hasDerivAt_id' _).const_mul (1 - r)).exp.sub_const 1).fun_div (((hasDerivAt_id' _).const_mul (1 - r)).exp.sub_const r) hne1
  rw [hder.deriv]
  field_simp
  ring

/-- With the coverage (Ex − 1)/(Ex − r), the fraction of HfCl₄ left in the gas, 1 − r·cov, equals Ex·(1 − r)/(Ex − r). -/
theorem remaining_gas_fraction_from_coverage (r a Ex cov gas : ℝ) (hr : 0 < r) (ha : 0 < a) (hne : Ex - r ≠ 0)
    (eEx : Ex = exp ((1 - r) * a)) (ecov : cov = (Ex - 1) / (Ex - r))
    (egas : gas = Ex * (1 - r) / (Ex - r)) :
    1 - r * cov = gas := by
  subst egas ecov eEx
  field_simp
  ring

/-- The expression (Ex − r)/(1 − r) for y satisfies a linear differential equation: its derivative with respect to the scaled time a is (1 − r)·y + r. -/
theorem exposure_exponential_satisfies_linear_equation (r a Ex y : ℝ) (hr : 0 < r) (ha : 0 < a) (hne : 1 - r ≠ 0) (eEx : Ex = exp ((1 - r) * a))
    (ey : y = (Ex - r) / (1 - r)) :
    deriv (fun a ↦ (exp ((1 - r) * a) - r) / (1 - r)) a = (1 - r) * y + r := by
  subst ey eEx
  have hder : HasDerivAt (fun a ↦ (exp ((1 - r) * a) - r) / (1 - r)) _ a :=
    (((hasDerivAt_id' _).const_mul (1 - r)).exp.sub_const r).div_const (1 - r)
  rw [hder.deriv]
  field_simp
  ring

/-- With y = (Ex − r)/(1 − r), the expression 1 − 1/y equals the coverage (Ex − 1)/(Ex − r). -/
theorem coverage_from_exposure_exponential (r a Ex cov y : ℝ) (hr : 0 < r) (ha : 0 < a) (hne : Ex - r ≠ 0) (hne1 : 1 - r ≠ 0)
    (hne2 : y ≠ 0) (eEx : Ex = exp ((1 - r) * a)) (ecov : cov = (Ex - 1) / (Ex - r))
    (ey : y = (Ex - r) / (1 - r)) :
    1 - 1 / y = cov := by
  subst ey ecov eEx
  field_simp
  ring

end ChemisorptionOfAFiniteHfclCharge
